import Mathlib

/-!
# Net occupation factors for tunnelling in a normal metal/insulator/superconductor junction

Electrons tunnel through a barrier between a normal metal and a BCS superconductor. An electron of energy ε entering the superconductor either creates a quasiparticle of energy E (the u channel) or removes one and forms a pair with it in the condensate (the v channel). Each electrode is in equilibrium at temperature T > 0, so its excitations are occupied according to the Fermi function f(E) = 1/(exp(E/k_BT) + 1), where k_B is Boltzmann's constant. The net occupation factor of a channel is the occupation factor of the forward process minus that of the reverse process.

In the theorems, p = ε/k_BT, with ε measured from the chemical potential of the normal metal, and q = E/k_BT; both are treated as arbitrary real numbers. Thus 1/(exp p + 1) is f(ε), 1/(exp q + 1) is f(E), and 1/(exp (-q) + 1) is f(−E).
-/

open Real

namespace NetOccupationFactorsForTunnellingIn

/-- In the u channel, the probability that the metal state is full and the quasiparticle state empty, minus the probability of the opposite, is f(ε)[1 − f(E)] − [1 − f(ε)]f(E) = f(ε) − f(E). -/
theorem quasiparticle_creation_net_occupation_factor (p q : ℝ) :
    1 / (exp p + 1) * (1 - 1 / (exp q + 1)) - (1 - 1 / (exp p + 1)) / (exp q + 1) = 1 / (exp p + 1) - 1 / (exp q + 1) := by
  ring

/-- In the v channel, the probability that the metal state and the quasiparticle state are both full, minus the probability that both are empty, is f(ε)f(E) − [1 − f(ε)][1 − f(E)] = f(ε) − f(−E). -/
theorem quasiparticle_removal_net_occupation_factor (p q : ℝ) :
    1 / ((exp p + 1) * (exp q + 1)) - (1 - 1 / (exp p + 1)) * (1 - 1 / (exp q + 1)) = 1 / (exp p + 1) - 1 / (exp (-q) + 1) := by
  simp only [Real.exp_add, Real.exp_sub, Real.exp_neg]
  field_simp
  ring

end NetOccupationFactorsForTunnellingIn
